import Mathlib

/-!
# Radial overlap of the two neighbour shells of bcc iron and the power at l = 4 and l = 6

An atom in bcc iron is described by a density built from its 8 first and 6 second neighbours, equally weighted. Each shell has its own normalised radial function; t is their overlap, and t = 1 means one shared function. At angular momentum l, the shell means of √(4π/(2l+1))·Y*ₗₘ are collinear vectors. Their signed amplitudes, taken as premises, are a4, a6 (first shell) and b4, b6 (second shell): b4 = √(7/12), a4 = −(2/3)·b4, b6 = √(1/8), a6 = (16/9)·b6. The shell totals are A4 = 8·a4, B4 = 6·b4, A6 = 8·a6, B6 = 6·b6.

In an orthonormal radial basis the density has components A + tB and √(1−t²)·B. Their squares sum to A² + B² + 2tAB, the total power at l divided by (2l+1)/4π; for l = 6 this sum is Pw6. The coefficients lam4 and lam6 are −2AB/(A+B)² at l = 4 and 6.
-/

open Real

namespace RadialOverlapOfTheTwoNeighbour

/-- For overlap t > 0, the l = 4 power of the 14 neighbours, written as the sum of its two squared radial components and divided by its value at t = 1, equals 1 + lam4·(1 − t). -/
theorem l4_power_ratio_linear_in_radial_overlap (t b4 a4 A4 B4 lam4 : ℝ) (ht : 0 < t) (hne : (A4 + B4) ^ 2 ≠ 0) (eb4 : b4 = √(7 / 12))
    (ea4 : a4 = (-2) / 3 * b4) (eA4 : A4 = 8 * a4) (eB4 : B4 = 6 * b4)
    (elam4 : lam4 = (-2) * A4 * B4 / (A4 + B4) ^ 2) :
    ((A4 + t * B4) ^ 2 + (1 - t ^ 2) * B4 ^ 2) / (A4 + B4) ^ 2 = 1 + lam4 * (1 - t) := by
  subst elam4 eB4 eA4 ea4 eb4
  field_simp
  ring

/-- For overlap t > 0, the l = 6 power of the 14 neighbours, divided by its value at t = 1, equals 1 + lam6·(1 − t). -/
theorem l6_power_ratio_linear_in_radial_overlap (t b6 a6 A6 B6 Pw6 lam6 : ℝ) (ht : 0 < t) (eb6 : b6 = √(1 / 8)) (ea6 : a6 = 16 / 9 * b6)
    (eA6 : A6 = 8 * a6) (eB6 : B6 = 6 * b6) (ePw6 : Pw6 = A6 ^ 2 + B6 ^ 2 + 2 * t * A6 * B6)
    (elam6 : lam6 = (-2) * A6 * B6 / (A6 + B6) ^ 2) :
    Pw6 / ((8 * (16 / 9 * √(1 / 8))) ^ 2 + (6 * √(1 / 8)) ^ 2 + 2 * 1 * (8 * (16 / 9 * √(1 / 8))) * (6 * √(1 / 8))) = 1 + lam6 * (1 - t) := by
  subst elam6 ePw6 eB6 eA6 ea6 eb6
  field_simp
  ring

end RadialOverlapOfTheTwoNeighbour
